import Mathlib

/-!
# Miniband of a superlattice with overlapping well states

An infinite chain of identical quantum wells has one real, normalised state per well. Only adjacent wells have a non-zero overlap s, taken as positive and below 1/2, and a non-zero Hamiltonian matrix element t. The diagonal Hamiltonian element is the well level ep. The symbol u stands for t − s·ep, so t appears in the theorems as u + s·ep. A constant added to the Hamiltonian is cc, and th is the Bloch phase per period (wave number times period). The miniband energy is (ep + 2t·cos th)/(1 + 2s·cos th). Further, q = √(1 − 4s²) and lam = (1 − q)/(2s); after symmetric orthogonalisation of the states, each hopping is −lam times the one at a distance shorter by one period.
-/

open Real

namespace MinibandOfASuperlatticeWithOverlapping

/-- When a constant cc is added to the Hamiltonian, the well level changes by cc and the matrix element between adjacent wells by cc·s. The matrix element minus s times the level is still u. -/
theorem reduced_coupling_invariant_under_energy_shift (s u ep cc : ℝ) (hs : 0 < s) :
    u + s * ep + cc * s - s * (ep + cc) = u := by
  ring

/-- One minus twice the product of the overlap s and the decay factor lam equals q. -/
theorem one_sub_two_mul_overlap_mul_lam_eq_q (s q lam : ℝ) (hs : 0 < s) (eq : q = √(1 - 4 * s ^ 2)) (elam : lam = (1 - q) / (2 * s)) :
    1 - 2 * s * lam = q := by
  subst elam eq
  field_simp
  ring

/-- The miniband energy is the well level ep plus the term 2u·cos th/(1 + 2s·cos th), wherever the denominator is non-zero. -/
theorem miniband_energy_eq_well_level_add_dispersion (s u th ep : ℝ) (hs : 0 < s) (hne : 1 + 2 * s * cos th ≠ 0) :
    (ep + 2 * (u + s * ep) * cos th) / (1 + 2 * s * cos th) = ep + 2 * u * cos th / (1 + 2 * s * cos th) := by
  field_simp
  ring

/-- The miniband energy measured from the well level has the derivative −2u·sin th/(1 + 2s·cos th)² with respect to the Bloch phase th, wherever the denominator is non-zero. -/
theorem deriv_miniband_energy_from_well_level (s u th : ℝ) (hs : 0 < s) (hne : 1 + 2 * s * cos th ≠ 0)
    (hne1 : (1 + 2 * s * cos th) ^ 2 ≠ 0) :
    deriv (fun th ↦ 2 * u * cos th / (1 + 2 * s * cos th)) th = (-2) * u * sin th / (1 + 2 * s * cos th) ^ 2 := by
  have hder : HasDerivAt (fun th ↦ 2 * u * cos th / (1 + 2 * s * cos th)) _ th :=
    ((hasDerivAt_id' _).cos.const_mul (2 * u)).fun_div (((hasDerivAt_id' _).cos.const_mul (2 * s)).const_add 1) hne
  rw [hder.deriv]
  ring

end MinibandOfASuperlatticeWithOverlapping
